import Mathlib

/-!
# Two-column kinetic Monte Carlo growth with shadowing: characteristic roots, stationary state and event gain

Two columns of atoms differ in height by n layers. At n=0 each receives atoms at rate FS (total event rate 2·FS). For n≥1, the shadowing fraction sS gives deposition rates aS=FS(1+sS) on the higher column and bS=FS(1−sS) on the lower; the higher column's top atom hops across at rate kS (total 2·FS+kS). The symbols aa, bb, kk also denote aS, bS, kS.

For kS>sS·FS, the mean number of events needed to reach n=0 obeys a linear recurrence with homogeneous solutions yyⁿ. The rate wS is the positive root of w²+(bS+kS)w−aS·kS, expressed in hypotheses as kS=wS(wS+bS)/(aS−wS). Further, yS=−wS/aS; zS=wS/kS is the ratio p(n+1)/p(n) of stationary probabilities for n≥1; pS is p(0). The event gain (rejection-scheme trials per accepted event) is the constant trial rate divided by the total event rate or, over a run, by its time average.
-/

open Real

namespace TwoColumnKineticMonteCarloGrowth

/-- The characteristic cubic of the recurrence for the mean number of events to reach the flat state factors into (yy − 1) and the quadratic aa·yy² − (bb + kk)·yy − kk. -/
theorem characteristic_cubic_factorization (aa bb kk yy : ℝ) (haa : 0 < aa) (hbb : 0 < bb) (hkk : 0 < kk) (hyy : 0 < yy) :
    aa * yy ^ 3 - (aa + bb + kk) * yy ^ 2 + bb * yy + kk = (yy - 1) * (aa * yy ^ 2 - (bb + kk) * yy - kk) := by
  ring

/-- At w = kk, the quadratic w² + (bS + kk)·w − aS·kk takes the value 2·kk·(kk − sS·FS). -/
theorem quadratic_for_w_evaluated_at_hop_rate (kk FS sS aS bS : ℝ) (hkk : 0 < kk) (hFS : 0 < FS) (hsS : 0 < sS)
    (eaS : aS = FS * (1 + sS)) (ebS : bS = FS * (1 - sS)) :
    kk ^ 2 + (bS + kk) * kk - aS * kk = 2 * kk * (kk - sS * FS) := by
  subst ebS eaS
  ring

/-- The number yS = −wS/aS solves the characteristic quadratic equation aS·y² = (bS + kS)·y + kS. -/
theorem neg_w_over_a_is_characteristic_root (FS wS sS aS bS kS yS : ℝ) (hFS : 0 < FS) (hwS : 0 < wS) (hsS : 0 < sS)
    (hne : aS - wS ≠ 0) (eaS : aS = FS * (1 + sS)) (ebS : bS = FS * (1 - sS))
    (ekS : kS = wS * (wS + bS) / (aS - wS)) (eyS : yS = (-wS) / aS) :
    aS * yS ^ 2 = (bS + kS) * yS + kS := by
  subst eyS ekS ebS eaS
  field_simp
  ring

/-- The number 1/zS = kS/wS solves the characteristic quadratic equation aS·y² = (bS + kS)·y + kS. -/
theorem k_over_w_is_characteristic_root (FS wS sS aS bS kS zS : ℝ) (hFS : 0 < FS) (hwS : 0 < wS) (hsS : 0 < sS)
    (hne : aS - wS ≠ 0) (hne1 : kS ≠ 0) (hne2 : zS ^ 2 ≠ 0) (hne3 : zS ≠ 0)
    (eaS : aS = FS * (1 + sS)) (ebS : bS = FS * (1 - sS))
    (ekS : kS = wS * (wS + bS) / (aS - wS)) (ezS : zS = wS / kS) :
    aS / zS ^ 2 = (bS + kS) / zS + kS := by
  subst ezS ekS ebS eaS
  field_simp
  ring

/-- The excesses of wS and of the hop rate kS over sS·FS are related by (aS + wS)(wS − sS·FS) = (aS − wS)(kS − sS·FS). -/
theorem relation_between_w_and_hop_rate_excesses (FS wS sS aS bS kS : ℝ) (hFS : 0 < FS) (hwS : 0 < wS) (hsS : 0 < sS) (hne : aS - wS ≠ 0)
    (eaS : aS = FS * (1 + sS)) (ebS : bS = FS * (1 - sS))
    (ekS : kS = wS * (wS + bS) / (aS - wS)) :
    (aS + wS) * (wS - sS * FS) = (aS - wS) * (kS - sS * FS) := by
  subst ekS ebS eaS
  field_simp
  ring

/-- The ratio zS = wS/kS satisfies (bS + kS)·zS + kS·zS² = aS, which is the balance of probability flow between height differences n and n + 1, for n ≥ 1, when the probabilities are geometric with ratio zS. -/
theorem geometric_ratio_satisfies_flow_balance (FS wS sS aS bS kS zS : ℝ) (hFS : 0 < FS) (hwS : 0 < wS) (hsS : 0 < sS)
    (hne : aS - wS ≠ 0) (hne1 : kS ≠ 0) (eaS : aS = FS * (1 + sS)) (ebS : bS = FS * (1 - sS))
    (ekS : kS = wS * (wS + bS) / (aS - wS)) (ezS : zS = wS / kS) :
    (bS + kS) * zS + kS * zS ^ 2 = aS := by
  subst ezS ekS ebS eaS
  grind

/-- The product (bS + wS)(1 − zS), which occurs in normalizing the stationary probabilities, equals 2(wS − sS·FS). -/
theorem stationary_normalization_identity (FS wS sS bS aS kS zS : ℝ) (hFS : 0 < FS) (hwS : 0 < wS) (hsS : 0 < sS)
    (hne : aS - wS ≠ 0) (hne1 : kS ≠ 0) (ebS : bS = FS * (1 - sS)) (eaS : aS = FS * (1 + sS))
    (ekS : kS = wS * (wS + bS) / (aS - wS)) (ezS : zS = wS / kS) :
    (bS + wS) * (1 - zS) = 2 * (wS - sS * FS) := by
  subst ezS ekS eaS ebS
  grind

/-- With weight pS on the flat state and 1 − pS on the stepped states, the mean total event rate times the mean of its reciprocal equals 1 + pS(1 − pS)·kk²/(2·FS·(2·FS + kk)). This product is the ratio of the time-averaged event gain to the gain over a run. -/
theorem mean_rate_times_mean_inverse_rate (kk FS pS : ℝ) (hkk : 0 < kk) (hFS : 0 < FS) (hpS : 0 < pS) :
    (pS * 2 * FS + (1 - pS) * (2 * FS + kk)) * (pS / (2 * FS) + (1 - pS) / (2 * FS + kk)) = 1 + pS * (1 - pS) * kk ^ 2 / (2 * FS * (2 * FS + kk)) := by
  field_simp
  ring

end TwoColumnKineticMonteCarloGrowth
